import Mathlib

/-!
# Real and apparent band gap from intrinsic carrier densities

An intrinsic semiconductor has parabolic bands, temperature-independent density-of-states masses mₑ and mₕ, Boltzmann statistics and the Varshni gap Eg = Es − aT²/(T + b). Here T is the temperature, Es the gap at zero temperature, and a, b the positive Varshni constants α, β. With Boltzmann's constant k, free-electron mass m₀, m = √(mₑmₕ)/m₀, x = 1/(2kT) and N₀ = 2[m₀kT/(2πħ²)]^(3/2), the intrinsic density nᵢ obeys y = ln(nᵢ/N₀) = (3/2) ln m − xEg. The apparent gap is the negative Arrhenius slope, Ea = −dy/dx = Eg − T dEg/dT. In the last theorem, which does not assume the Varshni form, z is y, lam is ln m, and a and b instead denote the standard errors of z and lam, whose errors are taken as independent and propagated to first order.
-/

open Real

namespace RealAndApparentBandGapFrom

/-- The temperature derivative of the Varshni gap is dEg/dT = −aT(T + 2b)/(T + b)². -/
theorem varshni_gap_temperature_derivative (T Es a b : ℝ) (hT : 0 < T) (hEs : 0 < Es) (ha : 0 < a) (hb : 0 < b) :
    deriv (fun T ↦ Es - a * T ^ 2 / (T + b)) T = (-a) * T * (T + 2 * b) / (T + b) ^ 2 := by
  have hder : HasDerivAt (fun T ↦ Es - a * T ^ 2 / (T + b)) _ T :=
    ((((hasDerivAt_id' _).fun_pow 2).const_mul a).fun_div ((hasDerivAt_id' _).add_const b) (by positivity)).const_sub Es
  rw [hder.deriv]
  ring

/-- For the Varshni gap, the apparent gap Eg − T dEg/dT equals Es + abT²/(T + b)². -/
theorem apparent_gap_of_varshni_gap (T Es a b : ℝ) (hT : 0 < T) (hEs : 0 < Es) (ha : 0 < a) (hb : 0 < b) :
    Es - a * T ^ 2 / (T + b) - T * deriv (fun T ↦ Es - a * T ^ 2 / (T + b)) T = Es + a * b * T ^ 2 / (T + b) ^ 2 := by
  have hder : HasDerivAt (fun T ↦ Es - a * T ^ 2 / (T + b)) _ T :=
    ((((hasDerivAt_id' _).fun_pow 2).const_mul a).fun_div ((hasDerivAt_id' _).add_const b) (by positivity)).const_sub Es
  rw [hder.deriv]
  field_simp
  ring

/-- The temperature derivative of the apparent gap Es + abT²/(T + b)² is 2ab²T/(T + b)³. -/
theorem apparent_gap_temperature_derivative (T Es a b : ℝ) (hT : 0 < T) (hEs : 0 < Es) (ha : 0 < a) (hb : 0 < b) :
    deriv (fun T ↦ Es + a * b * T ^ 2 / (T + b) ^ 2) T = 2 * a * b ^ 2 * T / (T + b) ^ 3 := by
  have hder : HasDerivAt (fun T ↦ Es + a * b * T ^ 2 / (T + b) ^ 2) _ T :=
    ((((hasDerivAt_id' _).fun_pow 2).const_mul (a * b)).fun_div (((hasDerivAt_id' _).add_const b).fun_pow 2) (by positivity)).const_add Es
  rw [hder.deriv]
  field_simp
  ring

/-- For the Varshni gap, the energy −2kTy obtained from the intrinsic density equals Es + ab − (a + 3k ln m)T − ab²/(T + b). -/
theorem energy_from_density_as_linear_plus_reciprocal_term (T Es a b k m : ℝ) (hT : 0 < T) (hEs : 0 < Es) (ha : 0 < a) (hb : 0 < b) (hk : 0 < k)
    (hm : 0 < m) :
    (-2) * k * T * (3 / 2 * log m - (Es - a * T ^ 2 / (T + b)) / (2 * k * T)) = Es + a * b - (a + 3 * k * log m) * T - a * b ^ 2 / (T + b) := by
  field_simp
  ring

/-- The derivative of the gap term −xEg of y with respect to the Varshni constant a is xT²/(T + b). -/
theorem log_density_gap_term_derivative_wrt_alpha (T Es a b x : ℝ) (hT : 0 < T) (hEs : 0 < Es) (ha : 0 < a) (hb : 0 < b) (hx : 0 < x) :
    deriv (fun a ↦ (-x) * (Es - a * T ^ 2 / (T + b))) a = x * T ^ 2 / (T + b) := by
  have hder : HasDerivAt (fun a ↦ (-x) * (Es - a * T ^ 2 / (T + b))) _ a :=
    ((((hasDerivAt_id' _).mul_const (T ^ 2)).div_const (T + b)).const_sub Es).const_mul (-x)
  rw [hder.deriv]
  ring

/-- The derivative of the gap term −xEg of y with respect to the Varshni constant b is −axT²/(T + b)². -/
theorem log_density_gap_term_derivative_wrt_beta (T Es a b x : ℝ) (hT : 0 < T) (hEs : 0 < Es) (ha : 0 < a) (hb : 0 < b) (hx : 0 < x) :
    deriv (fun b ↦ (-x) * (Es - a * T ^ 2 / (T + b))) b = (-a) * x * T ^ 2 / (T + b) ^ 2 := by
  have hder : HasDerivAt (fun b ↦ (-x) * (Es - a * T ^ 2 / (T + b))) _ b :=
    (((hasDerivAt_const _ (a * T ^ 2)).fun_div ((hasDerivAt_id' _).const_add T) (by positivity)).const_sub Es).const_mul (-x)
  rw [hder.deriv]
  ring

/-- The derivative of the Varshni gap with respect to the constant b is aT²/(T + b)². -/
theorem varshni_gap_derivative_wrt_beta (T Es a b : ℝ) (hT : 0 < T) (hEs : 0 < Es) (ha : 0 < a) (hb : 0 < b) :
    deriv (fun b ↦ Es - a * T ^ 2 / (T + b)) b = a * T ^ 2 / (T + b) ^ 2 := by
  have hder : HasDerivAt (fun b ↦ Es - a * T ^ 2 / (T + b)) _ b :=
    ((hasDerivAt_const _ (a * T ^ 2)).fun_div ((hasDerivAt_id' _).const_add T) (by positivity)).const_sub Es
  rw [hder.deriv]
  ring

/-- The derivative of the apparent gap with respect to the Varshni constant a is bT²/(T + b)². -/
theorem apparent_gap_derivative_wrt_alpha (T Es a b : ℝ) (hT : 0 < T) (hEs : 0 < Es) (ha : 0 < a) (hb : 0 < b) :
    deriv (fun a ↦ Es + a * b * T ^ 2 / (T + b) ^ 2) a = b * T ^ 2 / (T + b) ^ 2 := by
  have hder : HasDerivAt (fun a ↦ Es + a * b * T ^ 2 / (T + b) ^ 2) _ a :=
    ((((hasDerivAt_id' _).mul_const b).mul_const (T ^ 2)).div_const ((T + b) ^ 2)).const_add Es
  rw [hder.deriv]
  ring

/-- The derivative of the apparent gap with respect to the Varshni constant b is aT²(T − b)/(T + b)³. -/
theorem apparent_gap_derivative_wrt_beta (T Es a b : ℝ) (hT : 0 < T) (hEs : 0 < Es) (ha : 0 < a) (hb : 0 < b) :
    deriv (fun b ↦ Es + a * b * T ^ 2 / (T + b) ^ 2) b = a * T ^ 2 * (T - b) / (T + b) ^ 3 := by
  have hder : HasDerivAt (fun b ↦ Es + a * b * T ^ 2 / (T + b) ^ 2) _ b :=
    ((((hasDerivAt_id' _).const_mul a).mul_const (T ^ 2)).fun_div (((hasDerivAt_id' _).const_add T).fun_pow 2) (by positivity)).const_add Es
  rw [hder.deriv]
  field_simp
  ring

/-- For the real gap written as −2kT·z + 3kT·lam, with lam > 0, the squared first-order contributions of the standard errors a of z and b of lam sum to (kT)²(4a² + 9b²). -/
theorem gap_error_quadrature_sum_with_independent_mass (T a b k lam z : ℝ) (hT : 0 < T) (ha : 0 < a) (hb : 0 < b) (hk : 0 < k) (hlam : 0 < lam) :
    (deriv (fun z ↦ (-2) * k * T * z + 3 * k * T * lam) z * a) ^ 2 + (deriv (fun lam ↦ (-2) * k * T * z + 3 * k * T * lam) lam * b) ^ 2 = (k * T) ^ 2 * (4 * a ^ 2 + 9 * b ^ 2) := by
  have hder1 : HasDerivAt (fun z ↦ (-2) * k * T * z + 3 * k * T * lam) _ z :=
    ((hasDerivAt_id' _).const_mul ((-2) * k * T)).add_const (3 * k * T * lam)
  have hder2 : HasDerivAt (fun lam ↦ (-2) * k * T * z + 3 * k * T * lam) _ lam :=
    ((hasDerivAt_id' _).const_mul (3 * k * T)).const_add ((-2) * k * T * z)
  rw [hder1.deriv, hder2.deriv]
  ring

end RealAndApparentBandGapFrom
